import Mathlib

/-!
# Copper plating on a resistive seed: thickness and current corrections

A circular wafer of radius R is plated with copper from a uniform seed of thickness b, with electrical contact around its whole edge. The film conductivity σ and the interfacial area resistance ρ are constant, and the local growth rate is proportional to the current density. Hm is the mean film thickness, which serves as the clock, and s = (r/R)² is the squared relative distance from the centre. The current density divided by its mean over the wafer is expanded in powers of ℓ = R²/(σρ) as 1 + ℓ·u1 + ℓ²·u2 + …, so u1 and u2 are the coefficients of ℓ and ℓ². The local film thickness is expanded likewise, starting from Hm. L is the natural logarithm of Hm/b.
-/

open Real

namespace CopperPlatingOnAResistiveSeed

/-- The derivative of the first-order coefficient of the local thickness with respect to the mean thickness equals the first-order coefficient of the relative current density. -/
theorem deriv_first_order_thickness_eq_current_coefficient (s b Hm u1 : ℝ) (hs : 0 < s) (hb : 0 < b) (hHm : 0 < Hm)
    (eu1 : u1 = (2 * s - 1) / (8 * Hm)) :
    deriv (fun Hm ↦ log (Hm / b) * (2 * s - 1) / 8) Hm = u1 := by
  subst eu1
  have hder : HasDerivAt (fun Hm ↦ log (Hm / b) * (2 * s - 1) / 8) _ Hm :=
    ((((hasDerivAt_id' _).div_const b).log (by positivity)).mul_const (2 * s - 1)).div_const 8
  rw [hder.deriv]
  field_simp

/-- The derivative of the second-order coefficient of the local thickness with respect to the mean thickness equals the second-order coefficient of the relative current density. -/
theorem deriv_second_order_thickness_eq_current_coefficient (s b Hm L u2 : ℝ) (hs : 0 < s) (hb : 0 < b) (hHm : 0 < Hm) (eL : L = log (Hm / b))
    (eu2 : u2 = (s ^ 2 / 2 - s + 1 / 3 - L * (s ^ 2 - s + 1 / 6)) / (32 * Hm ^ 2)) :
    deriv (fun Hm ↦ ((s ^ 2 / 2 - s + 1 / 3) * (1 / b - 1 / Hm) - (s ^ 2 - s + 1 / 6) * (1 / b - (1 + log (Hm / b)) / Hm)) / 32) Hm = u2 := by
  subst eu2 eL
  have hder : HasDerivAt (fun Hm ↦ ((s ^ 2 / 2 - s + 1 / 3) * (1 / b - 1 / Hm) - (s ^ 2 - s + 1 / 6) * (1 / b - (1 + log (Hm / b)) / Hm)) / 32) _ Hm :=
    (((((hasDerivAt_const _ 1).fun_div (hasDerivAt_id' _) (by positivity)).const_sub (1 / b)).const_mul (s ^ 2 / 2 - s + 1 / 3)).fun_sub (((((((hasDerivAt_id' _).div_const b).log (by positivity)).const_add 1).fun_div (hasDerivAt_id' _) (by positivity)).const_sub (1 / b)).const_mul (s ^ 2 - s + 1 / 6))).div_const 32
  rw [hder.deriv]
  field_simp
  ring

end CopperPlatingOnAResistiveSeed
